import Mathlib

/-!
# Two-state valence bond model of a shared proton: ground-state weights and force

A proton shared by two hydroxide groups is described by two orthonormal bonding states, HO–H···OH⁻ and HO⁻···H–OH. In a fixed symmetric frame, z is its displacement from the midpoint between the oxygens. The diabatic energies are h1 = k(z + a)²/2 and h2 = k(z − a)²/2, with force constant k and distance a from the midpoint to each diabatic minimum. The states are coupled either by h12 = V·exp(−z²) (weight and coefficient product) or by the constant V (force). The numbers z, k, a and V are positive.

The matrix [h1, h12; h12, h2] has eigenvalue separation gap = √((h1 − h2)² + 4·h12²) and lower eigenvalue low = (h1 + h2 − gap)/2, the ground-state energy. Normalising its eigenvector (h12, low − h1) gives the ground-state coefficients c₁ and c₂. Both gap and this vector's squared length are assumed nonzero.
-/

open Real

namespace TwoStateValenceBondModelOf

/-- For the coupling h12 = V·exp(−z²), the weight of the first bonding state in the ground state, c₁² = h12²/(h12² + (low − h1)²), equals (h2 − low)/gap. -/
theorem ground_state_weight_of_first_state (z k a V h1 h12 h2 gap low : ℝ) (hz : 0 < z) (hk : 0 < k) (ha : 0 < a) (hV : 0 < V)
    (hne : h12 ^ 2 + (low - h1) ^ 2 ≠ 0) (hne1 : gap ≠ 0) (eh1 : h1 = k * (z + a) ^ 2 / 2)
    (eh12 : h12 = V * exp (-z ^ 2)) (eh2 : h2 = k * (z - a) ^ 2 / 2)
    (egap : gap = √((h1 - h2) ^ 2 + 4 * h12 ^ 2)) (elow : low = (h1 + h2 - gap) / 2) :
    h12 ^ 2 / (h12 ^ 2 + (low - h1) ^ 2) = (h2 - low) / gap := by
  subst elow egap eh2 eh12 eh1
  grind

/-- For the coupling h12 = V·exp(−z²), the product of the ground-state coefficients, c₁c₂ = h12·(low − h1)/(h12² + (low − h1)²), equals −h12/gap. -/
theorem coefficient_product_eq_neg_coupling_div_gap (z k a V h1 h12 h2 gap low : ℝ) (hz : 0 < z) (hk : 0 < k) (ha : 0 < a) (hV : 0 < V)
    (hne : h12 ^ 2 + (low - h1) ^ 2 ≠ 0) (hne1 : gap ≠ 0) (eh1 : h1 = k * (z + a) ^ 2 / 2)
    (eh12 : h12 = V * exp (-z ^ 2)) (eh2 : h2 = k * (z - a) ^ 2 / 2)
    (egap : gap = √((h1 - h2) ^ 2 + 4 * h12 ^ 2)) (elow : low = (h1 + h2 - gap) / 2) :
    h12 * (low - h1) / (h12 ^ 2 + (low - h1) ^ 2) = (-h12) / gap := by
  subst elow egap eh2 eh12 eh1
  grind

/-- For constant coupling V, the force on the proton, minus the z-derivative of the ground-state energy k(z² + a²)/2 − S with S = √((kaz)² + V²), equals −kz + k²a²z/S. -/
theorem force_on_lower_surface_with_constant_coupling (z k a V : ℝ) (hz : 0 < z) (hk : 0 < k) (ha : 0 < a) (hV : 0 < V) :
    -deriv (fun z ↦ k * (z ^ 2 + a ^ 2) / 2 - √((k * a * z) ^ 2 + V ^ 2)) z = (-k) * z + k ^ 2 * a ^ 2 * z / √((k * a * z) ^ 2 + V ^ 2) := by
  have hder : HasDerivAt (fun z ↦ k * (z ^ 2 + a ^ 2) / 2 - √((k * a * z) ^ 2 + V ^ 2)) _ z :=
    (((((hasDerivAt_id' _).fun_pow 2).add_const (a ^ 2)).const_mul k).div_const 2).fun_sub (((((hasDerivAt_id' _).const_mul (k * a)).fun_pow 2).add_const (V ^ 2)).sqrt (by positivity))
  rw [hder.deriv]
  ring

end TwoStateValenceBondModelOf
